import Mathlib

/-!
# Mean channel charge of a long double-gate silicon nanosheet

A long silicon nanosheet lies between two identical gates. Premises: Gauss's law omits the lengthwise field; electrons fill the thickness uniformly, obey Boltzmann statistics and have constant mobility; the current is steady.

Qs and Qd are the electron charge magnitudes per area at source and drain, Cs is the gates-to-channel capacitance per area (oxides and silicon in series), and vs = kT/e. Channel length per charge interval dQ is proportional to Q/Cs + vs. In units of Cs·vs, the end charges are s and d, and the length-averaged charge is mean = (s+d)/2 + (s−d)²/(6(s+d+2)).

With gate voltage V_G and drain voltage V_D, s and d grow with V_G/vs at rates s/(1+s) and d/(1+d); only d changes with V_D/vs, at rate −d/(1+d). gcap is the closed form for ∂mean/∂(V_G/vs) at fixed V_D, and dslope that for ∂mean/∂(V_D/vs) at fixed V_G.
-/

open Real

namespace MeanChannelChargeOfALong

/-- For positive Qs, Qd, Cs and vs, the quotient giving the mean channel charge equals the arithmetic mean of the end charges plus the excess (Qs − Qd)²/(6(Qs + Qd + 2·Cs·vs)). -/
theorem mean_charge_eq_arithmetic_mean_add_excess (Qs Qd Cs vs : ℝ) (hQs : 0 < Qs) (hQd : 0 < Qd) (hCs : 0 < Cs) (hvs : 0 < vs) :
    ((Qs ^ 2 + Qs * Qd + Qd ^ 2) / (3 * Cs) + vs * (Qs + Qd) / 2) / ((Qs + Qd) / (2 * Cs) + vs) = (Qs + Qd) / 2 + (Qs - Qd) ^ 2 / (6 * (Qs + Qd + 2 * Cs * vs)) := by
  field_simp
  ring

/-- For positive end charges, the derivative of the normalised mean charge with respect to d, multiplied by the drain-end rate −d/(1 + d), equals dslope = −2d(d + 2s + 3)/(3(s + d + 2)²). -/
theorem drain_voltage_slope_of_mean_charge (s d dslope : ℝ) (hs : 0 < s) (hd : 0 < d)
    (edslope : dslope = (-2) * d * (d + 2 * s + 3) / (3 * (s + d + 2) ^ 2)) :
    (-deriv (fun d ↦ (s + d) / 2 + (s - d) ^ 2 / (6 * (s + d + 2))) d) * d / (1 + d) = dslope := by
  subst edslope
  have hder : HasDerivAt (fun d ↦ (s + d) / 2 + (s - d) ^ 2 / (6 * (s + d + 2))) _ d :=
    (((hasDerivAt_id' _).const_add s).div_const 2).fun_add ((((hasDerivAt_id' _).const_sub s).fun_pow 2).fun_div ((((hasDerivAt_id' _).const_add s).add_const 2).const_mul 6) (by positivity))
  rw [hder.deriv]
  field_simp
  ring

/-- For s > 0 and an empty drain end, d = 0, the formula for the normalised mean charge gives s(2s + 3)/(3(s + 2)). -/
theorem mean_charge_at_empty_drain_end (s : ℝ) (hs : 0 < s) (hne : 6 * (s + 0 + 2) ≠ 0) :
    (s + 0) / 2 + (s - 0) ^ 2 / (6 * (s + 0 + 2)) = s * (2 * s + 3) / (3 * (s + 2)) := by
  field_simp
  ring

/-- For positive end charges, the partial derivatives of the normalised mean charge with respect to s and d, weighted by the rates s/(1 + s) and d/(1 + d), add up to gcap = 2(s² + d² + 4sd + 3(s + d))/(3(s + d + 2)²). -/
theorem gate_voltage_slope_of_mean_charge (s d gcap : ℝ) (hs : 0 < s) (hd : 0 < d)
    (egcap : gcap = 2 * (s ^ 2 + d ^ 2 + 4 * s * d + 3 * (s + d)) / (3 * (s + d + 2) ^ 2)) :
    deriv (fun s ↦ (s + d) / 2 + (s - d) ^ 2 / (6 * (s + d + 2))) s * s / (1 + s) + deriv (fun d ↦ (s + d) / 2 + (s - d) ^ 2 / (6 * (s + d + 2))) d * d / (1 + d) = gcap := by
  subst egcap
  have hder1 : HasDerivAt (fun s ↦ (s + d) / 2 + (s - d) ^ 2 / (6 * (s + d + 2))) _ s :=
    (((hasDerivAt_id' _).add_const d).div_const 2).fun_add ((((hasDerivAt_id' _).sub_const d).fun_pow 2).fun_div ((((hasDerivAt_id' _).add_const d).add_const 2).const_mul 6) (by positivity))
  have hder2 : HasDerivAt (fun d ↦ (s + d) / 2 + (s - d) ^ 2 / (6 * (s + d + 2))) _ d :=
    (((hasDerivAt_id' _).const_add s).div_const 2).fun_add ((((hasDerivAt_id' _).const_sub s).fun_pow 2).fun_div ((((hasDerivAt_id' _).const_add s).add_const 2).const_mul 6) (by positivity))
  rw [hder1.deriv, hder2.deriv]
  field_simp
  ring

/-- For positive end charges, one minus the gate response gcap equals ((s − d)² + 6(s + d + 2))/(3(s + d + 2)²). -/
theorem one_sub_gate_slope_closed_form (s d gcap : ℝ) (hs : 0 < s) (hd : 0 < d)
    (egcap : gcap = 2 * (s ^ 2 + d ^ 2 + 4 * s * d + 3 * (s + d)) / (3 * (s + d + 2) ^ 2)) :
    1 - gcap = ((s - d) ^ 2 + 6 * (s + d + 2)) / (3 * (s + d + 2) ^ 2) := by
  subst egcap
  field_simp
  ring

/-- For positive end charges with sum S = s + d and product P = sd, the normalised mean charge and the gate response satisfy 3(S + 2)²(mean − gcap) = 2S³ + 5S² − 2PS − 8P. -/
theorem scaled_mean_sub_gate_slope_eq_polynomial (s d gcap mean : ℝ) (hs : 0 < s) (hd : 0 < d)
    (egcap : gcap = 2 * (s ^ 2 + d ^ 2 + 4 * s * d + 3 * (s + d)) / (3 * (s + d + 2) ^ 2))
    (emean : mean = (s + d) / 2 + (s - d) ^ 2 / (6 * (s + d + 2))) :
    3 * (s + d + 2) ^ 2 * (mean - gcap) = 2 * (s + d) ^ 3 + 5 * (s + d) ^ 2 - 2 * s * d * (s + d) - 8 * s * d := by
  subst emean egcap
  field_simp
  ring

end MeanChannelChargeOfALong
